import Mathlib

/-!
# Excess electrons and holes in a long n-type base

A long n-type semiconductor base is in steady state under low injection. The donors are uniform and fully ionised, the carriers are nondegenerate and obey the Einstein relation, and hole drift and the equilibrium hole density are neglected. Poisson's equation then links the excess electron density δn to the excess hole density δp.

The hole diffusion length is l, the Debye length d, and g is the electron mobility divided by the hole mobility. Vt is the thermal voltage kT/q, m1 the electron mobility, Nn the donor density, es the permittivity and q1 the elementary charge. In these symbols the squared Debye length is es·Vt/(q1·Nn), the dielectric relaxation time es/(q1·m1·Nn), the hole diffusion coefficient m1·Vt/g, and the hole lifetime l² divided by that coefficient. The ratio (δn − δp)/δp in the mode decaying as exp(−x/l) is rhoS.
-/

open Real

namespace ExcessElectronsAndHolesInA

/-- The leading-order fraction (δn − δp)/δp, written as 1 − 1/g times the squared ratio of Debye length to hole diffusion length, equals g − 1 times the ratio of dielectric relaxation time to hole lifetime. -/
theorem leading_excess_fraction_eq_relaxation_time_over_lifetime (l g Vt m1 Nn es q1 : ℝ) (hl : 0 < l) (hg : 0 < g) (hVt : 0 < Vt) (hm1 : 0 < m1)
    (hNn : 0 < Nn) (hes : 0 < es) (hq1 : 0 < q1) :
    (1 - 1 / g) * (es * Vt / (q1 * Nn)) / l ^ 2 = (g - 1) * (es / (q1 * m1 * Nn)) / (l ^ 2 / (m1 * Vt / g)) := by
  field_simp

/-- The leading-order fraction (1 − 1/g)·d²/l² equals the closed-form fraction rhoS multiplied by 1 − d²/l², provided this factor is nonzero. -/
theorem leading_excess_fraction_eq_closed_form_mul_one_sub_ratio (l d g rhoS : ℝ) (hl : 0 < l) (hd : 0 < d) (hg : 0 < g) (hne : 1 - d ^ 2 / l ^ 2 ≠ 0)
    (erhoS : rhoS = (1 - 1 / g) * (d ^ 2 / l ^ 2) / (1 - d ^ 2 / l ^ 2)) :
    (1 - 1 / g) * d ^ 2 / l ^ 2 = rhoS * (1 - d ^ 2 / l ^ 2) := by
  subst erhoS
  grind

end ExcessElectronsAndHolesInA
